import Mathlib

/-!
# Activation energy and activation volume of vacancy hopping in an oxide

Dilute oxygen vacancies, fixed in number, hop in an isotropic oxide at temperature T and pressure p. With Boltzmann's constant kk, the hop rate k obeys ln k = ln T − ΔG/(kk·T) up to a constant. The activation Gibbs energy is modelled as

ΔG = H0 − S0·T + p·(V0+w·T) − cc·T²/2 − u·p²/2,

with positive constant coefficients. Hact, Vact and Uact are the activation enthalpy, volume and internal energy.

In the theorem on heating at constant volume, the oxide's volume is vol = 1+al·T+ga·T²−ka·p, with positive coefficients al, ga, ka, and v is its fixed value. Elsewhere al and ka are the oxide's constant thermal expansivity and isothermal compressibility, so its volume V obeys ln V = al·T−ka·p. The ionic conductivity σ obeys ln(σT) = −(ln V)/3 + ln k up to a constant.
-/

open Real

namespace ActivationEnergyAndActivationVolumeOf

/-- For the model ΔG, the activation energy of the hop rate at constant pressure, kk·T²·(∂ln k/∂T)_p, equals the activation enthalpy plus kk·T. -/
theorem isobaric_activation_energy_eq_enthalpy_add_thermal_energy (T p H0 S0 V0 w u cc kk Hact : ℝ) (hT : 0 < T) (hp : 0 < p) (hH0 : 0 < H0) (hS0 : 0 < S0)
    (hV0 : 0 < V0) (hw : 0 < w) (hu : 0 < u) (hcc : 0 < cc) (hkk : 0 < kk)
    (eHact : Hact = H0 + p * V0 + cc * T ^ 2 / 2 - u * p ^ 2 / 2) :
    kk * T ^ 2 * deriv (fun T ↦ log T - (H0 - S0 * T + p * (V0 + w * T) - cc * T ^ 2 / 2 - u * p ^ 2 / 2) / (kk * T)) T = Hact + kk * T := by
  subst eHact
  have hder : HasDerivAt (fun T ↦ log T - (H0 - S0 * T + p * (V0 + w * T) - cc * T ^ 2 / 2 - u * p ^ 2 / 2) / (kk * T)) _ T :=
    ((hasDerivAt_id' _).log (by positivity)).fun_sub (((((((hasDerivAt_id' _).const_mul S0).const_sub H0).fun_add ((((hasDerivAt_id' _).const_mul w).const_add V0).const_mul p)).fun_sub ((((hasDerivAt_id' _).fun_pow 2).const_mul cc).div_const 2)).sub_const (u * p ^ 2 / 2)).fun_div ((hasDerivAt_id' _).const_mul kk) (by positivity))
  rw [hder.deriv]
  field_simp
  ring

/-- For the model ΔG, −kk·T·(∂ln k/∂p)_T equals the activation volume Vact = V0 + w·T − u·p. -/
theorem pressure_slope_of_log_rate_gives_activation_volume (T p H0 S0 V0 w u cc kk Vact : ℝ) (hT : 0 < T) (hp : 0 < p) (hH0 : 0 < H0) (hS0 : 0 < S0)
    (hV0 : 0 < V0) (hw : 0 < w) (hu : 0 < u) (hcc : 0 < cc) (hkk : 0 < kk)
    (eVact : Vact = V0 + w * T - u * p) :
    (-kk) * T * deriv (fun p ↦ log T - (H0 - S0 * T + p * (V0 + w * T) - cc * T ^ 2 / 2 - u * p ^ 2 / 2) / (kk * T)) p = Vact := by
  subst eVact
  have hder : HasDerivAt (fun p ↦ log T - (H0 - S0 * T + p * (V0 + w * T) - cc * T ^ 2 / 2 - u * p ^ 2 / 2) / (kk * T)) _ p :=
    ((((((hasDerivAt_id' _).mul_const (V0 + w * T)).const_add (H0 - S0 * T)).sub_const (cc * T ^ 2 / 2)).fun_sub ((((hasDerivAt_id' _).fun_pow 2).const_mul u).div_const 2)).div_const (kk * T)).const_sub (log T)
  rw [hder.deriv]
  field_simp
  ring

/-- For the equation of state vol = 1 + al·T + ga·T² − ka·p, the temperature derivative of the pressure at fixed volume v equals the expansivity (∂vol/∂T)_p/vol divided by the compressibility −(∂vol/∂p)_T/vol. -/
theorem isochoric_pressure_slope_eq_expansivity_div_compressibility (T p al ka ga v vol : ℝ) (hT : 0 < T) (hp : 0 < p) (hal : 0 < al) (hka : 0 < ka)
    (hga : 0 < ga) (hv : 0 < v)
    (hne : (-deriv (fun p ↦ 1 + al * T + ga * T ^ 2 - ka * p) p) / vol ≠ 0) (hne1 : vol ≠ 0)
    (evol : vol = 1 + al * T + ga * T ^ 2 - ka * p) :
    deriv (fun T ↦ (1 + al * T + ga * T ^ 2 - v) / ka) T = deriv (fun T ↦ 1 + al * T + ga * T ^ 2 - ka * p) T / vol / ((-deriv (fun p ↦ 1 + al * T + ga * T ^ 2 - ka * p) p) / vol) := by
  subst evol
  have hder1 : HasDerivAt (fun T ↦ (1 + al * T + ga * T ^ 2 - v) / ka) _ T :=
    (((((hasDerivAt_id' _).const_mul al).const_add 1).fun_add (((hasDerivAt_id' _).fun_pow 2).const_mul ga)).sub_const v).div_const ka
  have hder2 : HasDerivAt (fun T ↦ 1 + al * T + ga * T ^ 2 - ka * p) _ T :=
    ((((hasDerivAt_id' _).const_mul al).const_add 1).fun_add (((hasDerivAt_id' _).fun_pow 2).const_mul ga)).sub_const (ka * p)
  have hder3 : HasDerivAt (fun p ↦ 1 + al * T + ga * T ^ 2 - ka * p) _ p :=
    ((hasDerivAt_id' _).const_mul ka).const_sub (1 + al * T + ga * T ^ 2)
  rw [hder1.deriv, hder2.deriv, hder3.deriv]
  field_simp

/-- With Uact = Hact − p·Vact, the activation enthalpy minus T·(al/ka)·Vact equals the activation internal energy minus Vact times the oxide's internal pressure T·al/ka − p. -/
theorem enthalpy_minus_thermal_pressure_term_eq_energy_minus_expansion_term (T p H0 V0 w u cc al ka Hact Vact Uact : ℝ) (hT : 0 < T) (hp : 0 < p) (hH0 : 0 < H0)
    (hV0 : 0 < V0) (hw : 0 < w) (hu : 0 < u) (hcc : 0 < cc) (hal : 0 < al) (hka : 0 < ka)
    (eHact : Hact = H0 + p * V0 + cc * T ^ 2 / 2 - u * p ^ 2 / 2)
    (eVact : Vact = V0 + w * T - u * p) (eUact : Uact = Hact - p * Vact) :
    Hact - T * (al / ka) * Vact = Uact - Vact * (T * al / ka - p) := by
  subst eUact eVact eHact
  ring

/-- In the model, the activation energy obtained from the conductivity at constant pressure, kk·T²·(∂ln(σT)/∂T)_p, equals Hact + kk·T minus the thermal expansion term al·kk·T²/3. -/
theorem isobaric_activation_energy_of_conductivity (T p H0 S0 V0 w u cc kk al ka Hact : ℝ) (hT : 0 < T) (hp : 0 < p) (hH0 : 0 < H0)
    (hS0 : 0 < S0) (hV0 : 0 < V0) (hw : 0 < w) (hu : 0 < u) (hcc : 0 < cc) (hkk : 0 < kk)
    (hal : 0 < al) (hka : 0 < ka)
    (eHact : Hact = H0 + p * V0 + cc * T ^ 2 / 2 - u * p ^ 2 / 2) :
    kk * T ^ 2 * deriv (fun T ↦ (-(al * T - ka * p)) / 3 + (log T - (H0 - S0 * T + p * (V0 + w * T) - cc * T ^ 2 / 2 - u * p ^ 2 / 2) / (kk * T))) T = Hact + kk * T - al * kk * T ^ 2 / 3 := by
  subst eHact
  have hder : HasDerivAt (fun T ↦ (-(al * T - ka * p)) / 3 + (log T - (H0 - S0 * T + p * (V0 + w * T) - cc * T ^ 2 / 2 - u * p ^ 2 / 2) / (kk * T))) _ T :=
    ((((hasDerivAt_id' _).const_mul al).sub_const (ka * p)).fun_neg.div_const 3).fun_add (((hasDerivAt_id' _).log (by positivity)).fun_sub (((((((hasDerivAt_id' _).const_mul S0).const_sub H0).fun_add ((((hasDerivAt_id' _).const_mul w).const_add V0).const_mul p)).fun_sub ((((hasDerivAt_id' _).fun_pow 2).const_mul cc).div_const 2)).sub_const (u * p ^ 2 / 2)).fun_div ((hasDerivAt_id' _).const_mul kk) (by positivity)))
  rw [hder.deriv]
  field_simp
  ring

/-- In the model, the activation volume obtained from the conductivity, −kk·T·(∂ln(σT)/∂p)_T, equals Vact minus the compressibility term ka·kk·T/3. -/
theorem activation_volume_of_conductivity (T p H0 S0 V0 w u cc kk al ka Vact : ℝ) (hT : 0 < T) (hp : 0 < p) (hH0 : 0 < H0)
    (hS0 : 0 < S0) (hV0 : 0 < V0) (hw : 0 < w) (hu : 0 < u) (hcc : 0 < cc) (hkk : 0 < kk)
    (hal : 0 < al) (hka : 0 < ka) (eVact : Vact = V0 + w * T - u * p) :
    (-kk) * T * deriv (fun p ↦ (-(al * T - ka * p)) / 3 + (log T - (H0 - S0 * T + p * (V0 + w * T) - cc * T ^ 2 / 2 - u * p ^ 2 / 2) / (kk * T))) p = Vact - ka * kk * T / 3 := by
  subst eVact
  have hder : HasDerivAt (fun p ↦ (-(al * T - ka * p)) / 3 + (log T - (H0 - S0 * T + p * (V0 + w * T) - cc * T ^ 2 / 2 - u * p ^ 2 / 2) / (kk * T))) _ p :=
    ((((hasDerivAt_id' _).const_mul ka).const_sub (al * T)).fun_neg.div_const 3).fun_add (((((((hasDerivAt_id' _).mul_const (V0 + w * T)).const_add (H0 - S0 * T)).sub_const (cc * T ^ 2 / 2)).fun_sub ((((hasDerivAt_id' _).fun_pow 2).const_mul u).div_const 2)).div_const (kk * T)).const_sub (log T))
  rw [hder.deriv]
  field_simp
  ring

end ActivationEnergyAndActivationVolumeOf
